import Mathlib

/-!
# Thinning and densification of a sintering tape held in its plane

A porous tape sinters while bonded to a rigid support: its in-plane strain rates are zero and its top face is free of stress. It is compared with a free tape of the same isotropic, linearly viscous material. The solid skeleton is modelled as six equal families of viscous struts along the axes of an icosahedron. A strut's relative lengthening rate times the viscosity u > 0 gives the viscous part of its stress along its axis. A further dashpot resists volume change: it adds w times the trace of the strain-rate tensor to each normal stress, with w > 0. The symbol nus is the model's viscous Poisson ratio, minus the lateral over the axial strain rate in a uniaxial pull without capillary stress. Its expression in u and w is a premise.
-/

open Real

namespace ThinningAndDensificationOfASintering

/-- With the strut model's viscous Poisson ratio, the general isotropic expression for the thickness strain rate of the held tape relative to the free tape equals the strut model's expression in its two viscosities. -/
theorem thickness_rate_ratio_from_poisson_ratio_eq_strut_form (u w nus : ℝ) (hu : 0 < u) (hw : 0 < w) (hne : 1 - nus ≠ 0)
    (enus : nus = (2 * u + 5 * w) / (8 * u + 10 * w)) :
    (1 + nus) / (1 - nus) = 5 * (2 * u + 3 * w) / (6 * u + 5 * w) := by
  subst enus
  grind

/-- With the same Poisson ratio, the general isotropic expression for the densification rate of the held tape relative to the free tape equals the strut model's expression, written as one minus a term in the two viscosities. -/
theorem densification_rate_ratio_from_poisson_ratio_eq_strut_form (u w nus : ℝ) (hu : 0 < u) (hw : 0 < w) (hne : 3 * (1 - nus) ≠ 0)
    (enus : nus = (2 * u + 5 * w) / (8 * u + 10 * w)) :
    (1 + nus) / (3 * (1 - nus)) = 1 - 8 * u / (3 * (6 * u + 5 * w)) := by
  subst enus
  grind

end ThinningAndDensificationOfASintering
